import Mathlib

/-!
# Surface scattering in wide wires: steps towards the perimeter law

Electrons in a straight wire, with bulk mean free path lam, obey the linearised Boltzmann equation with one relaxation time. Walls reflect them specularly with probability p (here p > 0), otherwise diffusely. g is the field-induced change of the distribution divided by its bulk value. Projected onto the cross-section, s is the distance along a path from the wall, L the wall-to-wall chord length, and el the mean free path (lam·sin θ at angle θ to the axis); eta = exp(−L/el). The premises are el·dg/ds = 1 − g and g(leaving) = p·g(arriving).

A four-stream model of a rectangle of width w and height hh uses a single el, each stream heading straight at one wall. In a round wire of diameter dd, a chord meeting the wall at angle ps has length dd·sin(ps) and lies (dd/2)·cos(ps) from the centre.
-/

open Real

namespace SurfaceScatteringInWideWiresSteps

/-- The profile g(s) = 1 − (1 − p)·exp(−s/el)/(1 − p·eta) along a chord satisfies the Boltzmann equation el·dg/ds = 1 − g. -/
theorem chord_profile_solves_boltzmann_equation (s L el p eta g : ℝ) (hs : 0 < s) (hL : 0 < L) (hel : 0 < el) (hp : 0 < p)
    (hne : 1 - p * eta ≠ 0) (hne1 : 1 - p * exp ((-L) / el) ≠ 0)
    (eeta : eta = exp ((-L) / el)) (eg : g = 1 - (1 - p) * exp ((-s) / el) / (1 - p * eta)) :
    el * deriv (fun s ↦ 1 - (1 - p) * exp ((-s) / el) / (1 - p * exp ((-L) / el))) s = 1 - g := by
  subst eg eeta
  have hder : HasDerivAt (fun s ↦ 1 - (1 - p) * exp ((-s) / el) / (1 - p * exp ((-L) / el))) _ s :=
    ((((hasDerivAt_id' _).fun_neg.div_const el).exp.const_mul (1 - p)).div_const (1 - p * exp ((-L) / el))).const_sub 1
  rw [hder.deriv]
  field_simp
  ring

/-- The finite-chord factor (1 − eta)/(1 − p·eta) falls short of one by (1 − p)·eta/(1 − p·eta). -/
theorem finite_chord_factor_shortfall_from_one (L el p eta : ℝ) (hL : 0 < L) (hel : 0 < el) (hp : 0 < p) (hne : 1 - p * eta ≠ 0)
    (eeta : eta = exp ((-L) / el)) :
    1 - (1 - eta) / (1 - p * eta) = (1 - p) * eta / (1 - p * eta) := by
  subst eeta
  grind

/-- The four-stream expression for the fractional conductivity loss of a wide rectangle, (1 − p)·(el/2)·(1/w + 1/hh), equals (1 − p)·el/4 times the perimeter 2(w + hh) divided by the area w·hh. -/
theorem wide_four_stream_loss_in_perimeter_form (el w hh p : ℝ) (hel : 0 < el) (hw : 0 < w) (hhh : 0 < hh) (hp : 0 < p) :
    (1 - p) * el / 2 * (1 / w + 1 / hh) = (1 - p) * el / 4 * 2 * (w + hh) / (w * hh) := by
  field_simp
  ring

/-- With el = 3·lam/4, the four-stream expression for the loss of a wide rectangle equals (3/8)·(1 − p)·lam·(1/w + 1/hh), the expression for the leading loss averaged over all directions. -/
theorem wide_four_stream_loss_at_three_quarters_mean_free_path (w hh lam p : ℝ) (hw : 0 < w) (hhh : 0 < hh) (hlam : 0 < lam) (hp : 0 < p) :
    (1 - p) * (3 * lam / 4) / 2 * (1 / w + 1 / hh) = 3 / 8 * (1 - p) * lam * (1 / w + 1 / hh) := by
  ring

/-- For parallel chords on both sides of a circle's centre, the area fraction per unit wall angle ps is (4/π)·sin²(ps). This fraction is taken as twice the chord length times the rate at which the chord's distance from the centre decreases with ps, divided by the area π·dd²/4. -/
theorem circle_chord_area_fraction_per_wall_angle (dd ps : ℝ) (hdd : 0 < dd) (hps : 0 < ps) :
    (-2) * dd * sin ps * deriv (fun ps ↦ dd / 2 * cos ps) ps / (π * dd ^ 2 / 4) = 4 / π * (sin ps) ^ 2 := by
  have hder : HasDerivAt (fun ps ↦ dd / 2 * cos ps) _ ps :=
    (hasDerivAt_id' _).cos.const_mul (dd / 2)
  rw [hder.deriv]
  field_simp

end SurfaceScatteringInWideWiresSteps
